import Mathlib

/-!
# Charge control in a Schottky p-GaN gate with a floating p-layer

A gate stack consists of a Schottky metal, a floating p-GaN layer, a barrier and a GaN channel. A fast gate pulse draws electrons into the initially empty channel. The acceptors are uniform and fully ionised, the p-layer keeps its total number of holes, and the field below the channel is zero.

qs is the elementary charge, Ns the acceptor density per volume, es the permittivity of the p-GaN, and Cs the barrier capacitance per area. ts is the thickness of the p-layer and w0 its Schottky depletion width before the pulse. ns is the number of channel electrons per area, and ws the depletion width at that density while part of the layer is neutral.

The overdrive is the gate voltage minus the threshold voltage. As a function of ns it is law (quadratic) for a partly neutral p-layer and lin (linear) for a fully depleted one.
-/

open Real

namespace ChargeControlInASchottkyP

/-- For the quadratic law, the derivative of the overdrive with respect to the channel density, divided by the elementary charge, is 1/Cs + ws/es. This inverse differential gate capacitance is that of the barrier and the depletion region in series. -/
theorem inverse_gate_capacitance_eq_barrier_add_depletion (qs Ns es Cs w0 ns ws : ℝ) (hqs : 0 < qs) (hNs : 0 < Ns) (hes : 0 < es) (hCs : 0 < Cs)
    (hw0 : 0 < w0) (hns : 0 < ns) (ews : ws = w0 + ns / Ns) :
    deriv (fun ns ↦ qs * ns * (1 / Cs + w0 / es) + qs * ns ^ 2 / (2 * es * Ns)) ns / qs = 1 / Cs + ws / es := by
  subst ews
  have hder : HasDerivAt (fun ns ↦ qs * ns * (1 / Cs + w0 / es) + qs * ns ^ 2 / (2 * es * Ns)) _ ns :=
    (((hasDerivAt_id' _).const_mul qs).mul_const (1 / Cs + w0 / es)).fun_add ((((hasDerivAt_id' _).fun_pow 2).const_mul qs).div_const (2 * es * Ns))
  rw [hder.deriv]
  field_simp
  ring

/-- At the channel density Ns·(ts − w0), where the depletion region reaches the barrier, the quadratic law gives the overdrive qs·Ns·(ts − w0)·(1/Cs + (w0 + ts)/(2·es)). -/
theorem overdrive_at_full_depletion (qs Ns es Cs w0 ts : ℝ) (hqs : 0 < qs) (hNs : 0 < Ns) (hes : 0 < es) (hCs : 0 < Cs)
    (hw0 : 0 < w0) (hts : 0 < ts) :
    qs * (Ns * (ts - w0)) * (1 / Cs + w0 / es) + qs * (Ns * (ts - w0)) ^ 2 / (2 * es * Ns) = qs * Ns * (ts - w0) * (1 / Cs + (w0 + ts) / (2 * es)) := by
  field_simp
  ring

/-- At equal channel density, the overdrive of the quadratic law minus that of the linear law is qs/(2·es·Ns) times the square of the density's distance from its full-depletion value Ns·(ts − w0). -/
theorem quadratic_sub_linear_overdrive (qs Ns es Cs w0 ns ts law lin : ℝ) (hqs : 0 < qs) (hNs : 0 < Ns) (hes : 0 < es)
    (hCs : 0 < Cs) (hw0 : 0 < w0) (hns : 0 < ns) (hts : 0 < ts)
    (elaw : law = qs * ns * (1 / Cs + w0 / es) + qs * ns ^ 2 / (2 * es * Ns))
    (elin : lin = qs * ns * (1 / Cs + ts / es) - qs * Ns * (ts - w0) ^ 2 / (2 * es)) :
    law - lin = qs * (ns - Ns * (ts - w0)) ^ 2 / (2 * es * Ns) := by
  subst elin elaw
  field_simp
  ring

end ChargeControlInASchottkyP
